import Mathlib

/-!
# Saturation front of a reactant dose flowing along a surface

A dilute reactant in a carrier gas crosses an initially unmodified surface at constant volume flow Q. The surface has area b per unit length and can take up N molecules per unit area. A molecule striking it is taken up irreversibly with probability β(1 − th), where th is the modified fraction. Axial diffusion is neglected, and v̄ is the mean molecular speed.

Z is the distance from the inlet divided by 4Q/(βv̄b), T the time integral of the inlet reactant density divided by 4N/(βv̄), and cg the local reactant density divided by the inlet density. The formulas in T and Z neglect gas storage.

With storage and constant inlet density, ts − rs·Z replaces T. Here ts is time multiplied by the inlet density and divided by 4N/(βv̄), and rs is the ratio of reactant held in the inlet gas to surface capacity, per unit length.
-/

open Real

namespace SaturationFrontOfAReactantDose

/-- At a fixed position, the modified fraction th grows with the inlet dose T at the rate cg·(1 − th). -/
theorem modified_fraction_satisfies_langmuir_uptake (T Z cg th : ℝ) (hT : 0 < T) (hZ : 0 < Z) (hne : exp T + exp Z - 1 ≠ 0)
    (ecg : cg = exp T / (exp T + exp Z - 1)) (eth : th = (exp T - 1) / (exp T + exp Z - 1)) :
    deriv (fun T ↦ (exp T - 1) / (exp T + exp Z - 1)) T = cg * (1 - th) := by
  subst eth ecg
  have hder : HasDerivAt (fun T ↦ (exp T - 1) / (exp T + exp Z - 1)) _ T :=
    ((hasDerivAt_id' _).exp.sub_const 1).fun_div (((hasDerivAt_id' _).exp.add_const (exp Z)).sub_const 1) hne
  rw [hder.deriv]
  field_simp

/-- At a fixed inlet dose, the relative reactant density cg changes with the distance Z at the rate −cg·(1 − th). -/
theorem reactant_density_decay_along_flow (T Z cg th : ℝ) (hT : 0 < T) (hZ : 0 < Z) (hne : exp T + exp Z - 1 ≠ 0)
    (ecg : cg = exp T / (exp T + exp Z - 1)) (eth : th = (exp T - 1) / (exp T + exp Z - 1)) :
    deriv (fun Z ↦ exp T / (exp T + exp Z - 1)) Z = (-cg) * (1 - th) := by
  subst eth ecg
  have hder : HasDerivAt (fun Z ↦ exp T / (exp T + exp Z - 1)) _ Z :=
    (hasDerivAt_const _ (exp T)).fun_div (((hasDerivAt_id' _).exp.const_add (exp T)).sub_const 1) hne
  rw [hder.deriv]
  field_simp
  ring

/-- The approximate front 1/(1 + exp(Z − T)), with its midpoint at Z = T, differs from the modified fraction th by exactly exp Z / ((exp T + exp Z)(exp T + exp Z − 1)). -/
theorem error_of_front_centred_at_inlet_dose (T Z th : ℝ) (hT : 0 < T) (hZ : 0 < Z) (hne : exp T + exp Z - 1 ≠ 0)
    (hne1 : (exp T + exp Z) * (exp T + exp Z - 1) ≠ 0)
    (eth : th = (exp T - 1) / (exp T + exp Z - 1)) :
    1 / (1 + exp (Z - T)) - th = exp Z / ((exp T + exp Z) * (exp T + exp Z - 1)) := by
  subst eth
  simp only [Real.exp_add, Real.exp_sub, Real.exp_neg]
  field_simp
  ring

/-- The delayed profiles satisfy the reactant balance with gas storage. The derivative of the relative gas density with respect to Z, plus rs times its derivative with respect to ts, equals minus the derivative of the modified fraction with respect to ts. -/
theorem delayed_profiles_satisfy_balance_with_gas_storage (Z ts rs : ℝ) (hZ : 0 < Z) (hts : 0 < ts) (hrs : 0 < rs)
    (hne : exp (ts - rs * Z) + exp Z - 1 ≠ 0) :
    deriv (fun Z ↦ exp (ts - rs * Z) / (exp (ts - rs * Z) + exp Z - 1)) Z + rs * deriv (fun ts ↦ exp (ts - rs * Z) / (exp (ts - rs * Z) + exp Z - 1)) ts = -deriv (fun ts ↦ (exp (ts - rs * Z) - 1) / (exp (ts - rs * Z) + exp Z - 1)) ts := by
  have hder1 : HasDerivAt (fun Z ↦ exp (ts - rs * Z) / (exp (ts - rs * Z) + exp Z - 1)) _ Z :=
    (((hasDerivAt_id' _).const_mul rs).const_sub ts).exp.fun_div (((((hasDerivAt_id' _).const_mul rs).const_sub ts).exp.fun_add (hasDerivAt_id' _).exp).sub_const 1) hne
  have hder2 : HasDerivAt (fun ts ↦ exp (ts - rs * Z) / (exp (ts - rs * Z) + exp Z - 1)) _ ts :=
    ((hasDerivAt_id' _).sub_const (rs * Z)).exp.fun_div ((((hasDerivAt_id' _).sub_const (rs * Z)).exp.add_const (exp Z)).sub_const 1) hne
  have hder3 : HasDerivAt (fun ts ↦ (exp (ts - rs * Z) - 1) / (exp (ts - rs * Z) + exp Z - 1)) _ ts :=
    (((hasDerivAt_id' _).sub_const (rs * Z)).exp.sub_const 1).fun_div ((((hasDerivAt_id' _).sub_const (rs * Z)).exp.add_const (exp Z)).sub_const 1) hne
  rw [hder1.deriv, hder2.deriv, hder3.deriv]
  ring

end SaturationFrontOfAReactantDose
